import Mathlib

/-!
# Etch rate of alternating chlorination and ion bombardment

A GaN surface is etched in cycles of two alternating steps. Chlorination modifies surface sites, and ion bombardment then removes the modified sites. Both steps are first order: chlorination alone changes the modified fraction θ at the rate (1 − θ)/ta, bombardment alone at the rate −θ/tb. Unmodified sites are not removed, and switching is sharp, without purge time.

ta and tb are the time constants of modification and removal. f is the fraction of the cycle period spent on chlorination, and 1 − f is the fraction spent on bombardment, with 0 < f < 1. th is the modified fraction at the start of a chlorination step, and t is the time since that start. In the limit of short periods, the etch rate in layer depths per unit time is 1/(ta/f + tb/(1 − f)).
-/

open Real

namespace EtchRateOfAlternatingChlorinationAnd

/-- The modified fraction 1 − (1 − th)·exp(−t/ta) has the time derivative (1 − th)·exp(−t/ta)/ta. This is the unmodified fraction divided by ta. -/
theorem deriv_coverage_during_chlorination (ta th t : ℝ) (hta : 0 < ta) (hth : 0 < th) (ht : 0 < t) :
    deriv (fun t ↦ 1 - (1 - th) * exp ((-t) / ta)) t = (1 - th) * exp ((-t) / ta) / ta := by
  have hder : HasDerivAt (fun t ↦ 1 - (1 - th) * exp ((-t) / ta)) _ t :=
    (((hasDerivAt_id' _).fun_neg.div_const ta).exp.const_mul (1 - th)).const_sub 1
  rw [hder.deriv]
  ring

/-- The product of the duty-weighted rate constants f/ta and (1 − f)/tb, divided by their sum, equals the short-period etch rate in layer depths per unit time. -/
theorem fast_cycling_rate_from_duty_weighted_rate_constants (ta tb f : ℝ) (hta : 0 < ta) (htb : 0 < tb) (hf : 0 < f)
    (hne : f / ta + (1 - f) / tb ≠ 0) (hne1 : ta / f + tb / (1 - f) ≠ 0) (hne2 : 1 - f ≠ 0) :
    f / ta * ((1 - f) / tb) / (f / ta + (1 - f) / tb) = 1 / (ta / f + tb / (1 - f)) := by
  field_simp
  ring

/-- The coefficient of the squared period in the bound on the relative slowdown, (f/ta + (1 − f)/tb)/(12·(ta/f + tb/(1 − f))), simplifies to f·(1 − f)/(12·ta·tb). -/
theorem finite_period_bound_coefficient_eq (ta tb f : ℝ) (hta : 0 < ta) (htb : 0 < tb) (hf : 0 < f)
    (hne : 12 * (ta / f + tb / (1 - f)) ≠ 0) (hne1 : 1 - f ≠ 0) :
    (f / ta + (1 - f) / tb) / (12 * (ta / f + tb / (1 - f))) = f * (1 - f) / (12 * ta * tb) := by
  grind

/-- The time per layer depth in the short-period limit, ta/f + tb/(1 − f), equals (√ta + √tb)² plus the square of (1 − f)·√ta − f·√tb divided by f·(1 − f). -/
theorem reciprocal_fast_cycling_rate_complete_square (ta tb f : ℝ) (hta : 0 < ta) (htb : 0 < tb) (hf : 0 < f) (hne : 1 - f ≠ 0)
    (hne1 : f * (1 - f) ≠ 0) :
    ta / f + tb / (1 - f) = (√ta + √tb) ^ 2 + ((1 - f) * √ta - f * √tb) ^ 2 / (f * (1 - f)) := by
  grind

end EtchRateOfAlternatingChlorinationAnd
